import Mathlib

/-!
# Write amplification and the division of spare pages on a memory card

Each data stream on a memory card occupies its own ring of live pages and spare slots (holes), cleaned first-in first-out, page by page. Host writes hit a stream's pages uniformly and independently. Write amplification means average physical writes per host write. For a ring with U live pages it is (U+1)/2 with one hole, (U+2)(3U+1)/(12U) with two, and approximately U/(2S) with S ≪ U holes. The theorems check algebra built on this model.

A table of u pages receives 8/9 of the host writes; media files of 2u pages receive 1/9. A21 is the card's share-weighted write amplification with two spares for the table and one for the media; A12 is that of the reverse split. For two general streams, x and y are their spare counts, and a and b their respective values of √(write share × live pages).
-/

open Real

namespace WriteAmplificationAndTheDivisionOf

/-- For U > 0, the sum of distances (U+1)(U+2)/2 minus the mean hole separation (U+2)/3, all divided by 2U, equals (U+2)(3U+1)/(12U), the expression for the write amplification of a ring with two holes. -/
theorem two_hole_write_amplification_closed_form (U : ℝ) (hU : 0 < U) :
    ((U + 1) * (U + 2) / 2 - (U + 2) / 3) / (2 * U) = (U + 2) * (3 * U + 1) / (12 * U) := by
  ring

/-- With two spares for the table and one for the media, the share-weighted write amplification expands to A21 = u/3 + 31/54 + 4/(27u) for u > 0. -/
theorem write_amplification_two_spares_to_table (u A21 : ℝ) (hu : 0 < u)
    (eA21 : A21 = 8 / 9 * (u + 2) * (3 * u + 1) / (12 * u) + 1 / 9 * (2 * u + 1) / 2) :
    A21 = u / 3 + 31 / 54 + 4 / (27 * u) := by
  subst eA21
  field_simp
  ring

/-- With one spare for the table and two for the media, the share-weighted write amplification expands to A12 = u/2 + 55/108 + 1/(108u) for u > 0. -/
theorem write_amplification_two_spares_to_media (u A12 : ℝ) (hu : 0 < u)
    (eA12 : A12 = 8 / 9 * (u + 1) / 2 + 1 / 9 * (2 * u + 2) * (6 * u + 1) / (24 * u)) :
    A12 = u / 2 + 55 / 108 + 1 / (108 * u) := by
  subst eA12
  field_simp
  ring

/-- For u > 0, the write amplifications of the two ways to divide three spares differ by A12 − A21 = (18u² − 7u − 15)/(108u). -/
theorem write_amplification_difference_between_splits (u A12 A21 : ℝ) (hu : 0 < u)
    (eA12 : A12 = 8 / 9 * (u + 1) / 2 + 1 / 9 * (2 * u + 2) * (6 * u + 1) / (24 * u))
    (eA21 : A21 = 8 / 9 * (u + 2) * (3 * u + 1) / (12 * u) + 1 / 9 * (2 * u + 1) / 2) :
    A12 - A21 = (18 * u ^ 2 - 7 * u - 15) / (108 * u) := by
  subst eA21 eA12
  field_simp
  ring

/-- For positive x, y, a and b, take a²/x + b²/y, which is twice the small-spare approximation to the write amplification of two streams. Its product with the total spare x + y, minus (a + b)², equals (ay − bx)²/(xy). -/
theorem two_stream_cauchy_schwarz_gap (x y a b : ℝ) (hx : 0 < x) (hy : 0 < y) (ha : 0 < a) (hb : 0 < b) :
    (a ^ 2 / x + b ^ 2 / y) * (x + y) - (a + b) ^ 2 = (a * y - b * x) ^ 2 / (x * y) := by
  field_simp
  ring

/-- For u > 0, the write amplification A21 divided by its small-spare estimate u/3 equals 1 + 31/(18u) + 4/(9u²). -/
theorem write_amplification_ratio_to_small_spare_estimate (u A21 : ℝ) (hu : 0 < u)
    (eA21 : A21 = 8 / 9 * (u + 2) * (3 * u + 1) / (12 * u) + 1 / 9 * (2 * u + 1) / 2) :
    A21 / (u / 3) = 1 + 31 / (18 * u) + 4 / (9 * u ^ 2) := by
  subst eA21
  field_simp
  ring

end WriteAmplificationAndTheDivisionOf
